import Mathlib

/-!
# Optimal number of correlated trajectory copies in ion implantation simulation

Each ion is followed to a splitting surface (mean cost u0), then continued in kk copies (mean cost u1 each; kk is treated as real). Families of copies are independent, as are continuations from a given state. Trajectory scores have variance s² and correlation coefficient rr within a family. The variance of the estimated mean score times the total cost, divided by s², is F(kk) = (rr+(1−rr)/kk)(u0+kk·u1). For 0<rr<1, write k* = √(u0(1−rr)/(u1·rr)), va = √(rr·u0) and vb = √((1−rr)u1).

In a model of B⁺ crossing an oxide into silicon, the score is 1 beyond a chosen depth, otherwise 0. The deflection θ has two independent zero-mean Gaussian components of standard deviation σ. The probability of passing that depth is g = pp·exp(−θ²/(2ψ²)), with on-axis probability pp and acceptance angle ψ. With qq = σ²/ψ², g has mean μ = pp/(1+qq) and mean square pp²/(1+2qq).
-/

open Real

namespace OptimalNumberOfCorrelatedTrajectoryCopies

/-- The variance–cost product F(kk) is the sum of the constant part rr·u0 + (1−rr)·u1, the term rr·u1·kk proportional to the number of copies, and the term (1−rr)·u0/kk inversely proportional to it. -/
theorem variance_cost_product_expansion (u0 u1 kk rr : ℝ) (hu0 : 0 < u0) (hu1 : 0 < u1) (hkk : 0 < kk) (hrr : 0 < rr) :
    (rr + (1 - rr) / kk) * (u0 + kk * u1) = rr * u0 + (1 - rr) * u1 + rr * u1 * kk + (1 - rr) * u0 / kk := by
  field_simp
  ring

/-- The derivative of F with respect to the number of copies kk is rr·u1 − (1−rr)·u0/kk². -/
theorem variance_cost_product_derivative (u0 u1 kk rr : ℝ) (hu0 : 0 < u0) (hu1 : 0 < u1) (hkk : 0 < kk) (hrr : 0 < rr) :
    deriv (fun kk ↦ (rr + (1 - rr) / kk) * (u0 + kk * u1)) kk = rr * u1 - (1 - rr) * u0 / kk ^ 2 := by
  have hder : HasDerivAt (fun kk ↦ (rr + (1 - rr) / kk) * (u0 + kk * u1)) _ kk :=
    (((hasDerivAt_const _ (1 - rr)).fun_div (hasDerivAt_id' _) (by positivity)).const_add rr).fun_mul (((hasDerivAt_id' _).mul_const u1).const_add u0)
  rw [hder.deriv]
  field_simp
  ring

/-- If k* is nonzero, the derivative of F with respect to the number of copies vanishes at k*. The equation is written with u1 added to both sides. -/
theorem variance_cost_product_stationary_at_k_star (u0 u1 rr : ℝ) (hu0 : 0 < u0) (hu1 : 0 < u1) (hrr : 0 < rr)
    (hne : √(u0 * (1 - rr) / (u1 * rr)) ≠ 0) :
    deriv (fun kk ↦ (rr + (1 - rr) / kk) * (u0 + kk * u1)) (√(u0 * (1 - rr) / (u1 * rr))) + u1 = u1 := by
  have hder : HasDerivAt (fun kk ↦ (rr + (1 - rr) / kk) * (u0 + kk * u1)) _ (√(u0 * (1 - rr) / (u1 * rr))) :=
    (((hasDerivAt_const _ (1 - rr)).fun_div (hasDerivAt_id' _) (by positivity)).const_add rr).fun_mul (((hasDerivAt_id' _).mul_const u1).const_add u0)
  rw [hder.deriv]
  grind

/-- Adding one copy changes the variance–cost product by F(kk+1) − F(kk) = rr·u1·(1 − k*²/(kk(kk+1))). -/
theorem variance_cost_change_from_one_more_copy (u0 u1 kk rr : ℝ) (hu0 : 0 < u0) (hu1 : 0 < u1) (hkk : 0 < kk) (hrr : 0 < rr) :
    (rr + (1 - rr) / (kk + 1)) * (u0 + (kk + 1) * u1) - (rr + (1 - rr) / kk) * (u0 + kk * u1) = rr * u1 * (1 - u0 * (1 - rr) / (u1 * rr) / (kk * (kk + 1))) := by
  field_simp
  ring

/-- The variance–cost product with kk copies minus its unsplit value u0 + u1 equals rr·u1·(kk−1)(1 − k*²/kk). -/
theorem variance_cost_split_minus_unsplit (u0 u1 kk rr : ℝ) (hu0 : 0 < u0) (hu1 : 0 < u1) (hkk : 0 < kk) (hrr : 0 < rr) :
    (rr + (1 - rr) / kk) * (u0 + kk * u1) - (u0 + u1) = rr * u1 * (kk - 1) * (1 - u0 * (1 - rr) / (u1 * rr) / kk) := by
  field_simp
  ring

/-- Subtracting va·vb/(va+vb)², the coefficient in the relative cost penalty for missing k*, from 1/4 leaves the square (va−vb)²/(4(va+vb)²). -/
theorem quarter_minus_penalty_coefficient_eq_square (va vb : ℝ) (hva : 0 < va) (hvb : 0 < vb) :
    1 / 4 - va * vb / (va + vb) ^ 2 = (va - vb) ^ 2 / (4 * (va + vb) ^ 2) := by
  field_simp
  ring

/-- In the oxide model, the variance of the passing probability g, written as its mean square minus its squared mean, equals pp²·qq²/((1+2qq)(1+qq)²). -/
theorem model_variance_of_passing_probability (qq pp : ℝ) (hqq : 0 < qq) (hpp : 0 < pp) :
    pp ^ 2 / (1 + 2 * qq) - (pp / (1 + qq)) ^ 2 = pp ^ 2 * qq ^ 2 / ((1 + 2 * qq) * (1 + qq) ^ 2) := by
  field_simp
  ring

/-- In the oxide model, the correlation coefficient between copies, written as the variance of g divided by the score variance μ(1−μ), equals pp·qq²/((1+2qq)(1+qq−pp)), provided the denominators are nonzero. -/
theorem model_correlation_between_copies (qq pp : ℝ) (hqq : 0 < qq) (hpp : 0 < pp) (hne : pp / (1 + qq) * (1 - pp / (1 + qq)) ≠ 0)
    (hne1 : (1 + 2 * qq) * (1 + qq - pp) ≠ 0) :
    (pp ^ 2 / (1 + 2 * qq) - (pp / (1 + qq)) ^ 2) / (pp / (1 + qq) * (1 - pp / (1 + qq))) = pp * qq ^ 2 / ((1 + 2 * qq) * (1 + qq - pp)) := by
  field_simp
  ring

end OptimalNumberOfCorrelatedTrajectoryCopies
